import Mathlib

/-!
# Two algebraic steps in the harmonic elasticity of icosahedral quasicrystals

An icosahedral quasicrystal has a phonon strain ε and a phason strain W = W_G + W_H, split by symmetry species. Its harmonic energy density is

f = (λ/2)(tr ε)² + μ ε:ε + (K1/2) W_G:W_G + (K2/2) W_H:W_H + K3 Σₐ sₐtₐ,

with Lamé constants λ and μ, phason stiffnesses K1 and K2, and coupling K3. For the six fivefold axes a, sₐ and tₐ are coordinates of the traceless part of ε and of W_H, whose squared norms are Σₐ sₐ² and Σₐ tₐ². In the theorems, sh is the shear modulus μ, wx is one sₐ, and wy is the corresponding tₐ.

For a phason wave with wave number k along a fivefold axis, x is the squared cosine of the angle between its polarization and that axis's partner in perpendicular space. Its stiffness divided by k² is taken as K1 + (K2 − K1)(1 + 2x)/3.
-/

open Real

namespace TwoAlgebraicStepsInTheHarmonic

/-- For positive sh, K2 and K3, the coupled phonon–phason energy term sh·wx² + K3·wx·wy + K2·wy²/2 equals sh·(wx + K3·wy/(2·sh))² + (K2 − K3²/(2·sh))·wy²/2. -/
theorem phonon_phason_energy_completed_square (wx wy sh K2 K3 : ℝ) (hsh : 0 < sh) (hK2 : 0 < K2) (hK3 : 0 < K3) :
    sh * wx ^ 2 + K3 * wx * wy + K2 * wy ^ 2 / 2 = sh * (wx + K3 * wy / (2 * sh)) ^ 2 + (K2 - K3 ^ 2 / (2 * sh)) * wy ^ 2 / 2 := by
  field_simp
  ring

/-- For positive K1 and K2, the phason stiffness coefficient along a fivefold axis, K1 + (K2 − K1)(1 + 2x)/3, can be rewritten as (2·K1 + K2 + 2(K2 − K1)x)/3. -/
theorem fivefold_axis_phason_stiffness_rearranged (x K1 K2 : ℝ) (hK1 : 0 < K1) (hK2 : 0 < K2) :
    K1 + (K2 - K1) * (1 + 2 * x) / 3 = (2 * K1 + K2 + 2 * (K2 - K1) * x) / 3 := by
  ring

end TwoAlgebraicStepsInTheHarmonic
